import Mathlib

/-!
# Steady states of the driven Kerr resonator

A resonator mode with Kerr constant U (Us; Ua = |U|) and energy decay rate κ (ks) is driven with amplitude F (Fs) at detuning Δ (Ds), drive minus resonance angular frequency. In mean field, its amplitude α = u+iv obeys dα/dt = (i·del0−κ/2)α−iF, with del0 = Δ−UN and photon number N = |α|² (Ns); ud and vd are du/dt and dv/dt.

Steady states satisfy N[(Δ−UN)²+κ²/4] = F². With x = 2|U|N/κ and d = 2Δ·sgn(U)/κ (also db), the scaled drive 8|U|F²/κ³ equals f = x[(d−x)²+1]. For db > √3 and rb = √(db²−3), f has a local maximum yub at xmb and a local minimum ydb at xpb.

For a ring resonator, w0 is the low-intensity angular resonance frequency, Vs the mode volume, k0+k2·I the refractive index at uniform intensity I, cs the vacuum speed of light, and hs is ħ.
-/

open Real

namespace SteadyStatesOfTheDrivenKerr

/-- For U = Ua > 0, substituting N = κx/(2|U|) and Δ = κd/2 into N[(Δ − UN)² + κ²/4] and multiplying by 8|U|/κ³ gives f = x[(d − x)² + 1]. -/
theorem scaled_steady_state_of_positive_kerr (x ks Ua d f : ℝ) (hx : 0 < x) (hks : 0 < ks) (hUa : 0 < Ua)
    (ef : f = x * ((d - x) ^ 2 + 1)) :
    8 * Ua / ks ^ 3 * (ks * x / (2 * Ua) * ((ks * d / 2 - Ua * (ks * x / (2 * Ua))) ^ 2 + ks ^ 2 / 4)) = f := by
  subst ef
  field_simp
  ring

/-- For U = −Ua < 0, substituting N = κx/(2|U|) and Δ = −κd/2 into N[(Δ − UN)² + κ²/4] and multiplying by 8|U|/κ³ gives the same f = x[(d − x)² + 1]. -/
theorem scaled_steady_state_of_negative_kerr (x ks Ua d f : ℝ) (hx : 0 < x) (hks : 0 < ks) (hUa : 0 < Ua)
    (ef : f = x * ((d - x) ^ 2 + 1)) :
    8 * Ua / ks ^ 3 * (ks * x / (2 * Ua) * (((-ks) * d / 2 - (-Ua) * (ks * x / (2 * Ua))) ^ 2 + ks ^ 2 / 4)) = f := by
  subst ef
  field_simp
  ring

/-- At fixed detuning, the slope of the scaled drive f with respect to the scaled photon number x is 3x² − 4dx + d² + 1. -/
theorem steady_state_slope_expanded (x d : ℝ) (hx : 0 < x) :
    deriv (fun x ↦ x * ((d - x) ^ 2 + 1)) x = 3 * x ^ 2 - 4 * d * x + d ^ 2 + 1 := by
  have hder : HasDerivAt (fun x ↦ x * ((d - x) ^ 2 + 1)) _ x :=
    (hasDerivAt_id' _).fun_mul ((((hasDerivAt_id' _).const_sub d).fun_pow 2).add_const 1)
  rw [hder.deriv]
  ring

/-- The slope of f with respect to x equals 3(x − 2d/3)² + 1 − d²/3. -/
theorem steady_state_slope_completed_square (x d : ℝ) (hx : 0 < x) :
    deriv (fun x ↦ x * ((d - x) ^ 2 + 1)) x = 3 * (x - 2 * d / 3) ^ 2 + 1 - d ^ 2 / 3 := by
  have hder : HasDerivAt (fun x ↦ x * ((d - x) ^ 2 + 1)) _ x :=
    (hasDerivAt_id' _).fun_mul ((((hasDerivAt_id' _).const_sub d).fun_pow 2).add_const 1)
  rw [hder.deriv]
  ring

/-- In the shifted variable z = x − 2d/3, the steady-state curve has no quadratic term: f = z³ − (d² − 3)z/3 + 2(d³ + 9d)/27. -/
theorem steady_state_curve_as_depressed_cubic (x d f : ℝ) (hx : 0 < x) (ef : f = x * ((d - x) ^ 2 + 1)) :
    f = (x - 2 * d / 3) ^ 3 - (d ^ 2 - 3) / 3 * (x - 2 * d / 3) + 2 * (d ^ 3 + 9 * d) / 27 := by
  subst ef
  ring

/-- At xmb = (2·db − rb)/3, the turning point of smaller photon number when db > √3, the scaled drive f equals yub = 2(db³ + 9·db + rb³)/27. -/
theorem scaled_drive_at_lower_turning_point (db rb xmb yub : ℝ) (hdb : 0 < db) (erb : rb = √(db ^ 2 - 3))
    (exmb : xmb = (2 * db - rb) / 3) (eyub : yub = 2 * (db ^ 3 + 9 * db + rb ^ 3) / 27) :
    xmb * ((db - xmb) ^ 2 + 1) = yub := by
  subst eyub exmb erb
  grind

/-- At xpb = (2·db + rb)/3, the turning point of larger photon number when db > √3, the scaled drive f equals ydb = 2(db³ + 9·db − rb³)/27. -/
theorem scaled_drive_at_upper_turning_point (db rb xpb ydb : ℝ) (hdb : 0 < db) (erb : rb = √(db ^ 2 - 3))
    (expb : xpb = (2 * db + rb) / 3) (eydb : ydb = 2 * (db ^ 3 + 9 * db - rb ^ 3) / 27) :
    xpb * ((db - xpb) ^ 2 + 1) = ydb := by
  subst eydb expb erb
  grind

/-- The scaled drive at xmb exceeds that at xpb by 4·rb³/27. For db > √3, this difference is the width of the bistable window in the scaled drive. -/
theorem drive_difference_between_turning_points (db rb xmb xpb : ℝ) (hdb : 0 < db) (erb : rb = √(db ^ 2 - 3))
    (exmb : xmb = (2 * db - rb) / 3) (expb : xpb = (2 * db + rb) / 3) :
    xmb * ((db - xmb) ^ 2 + 1) - xpb * ((db - xpb) ^ 2 + 1) = 4 * rb ^ 3 / 27 := by
  subst expb exmb erb
  grind

/-- The slope of f with respect to x equals 1 + (d − 2x)² − x². -/
theorem steady_state_slope_as_difference_of_squares (x d : ℝ) (hx : 0 < x) :
    deriv (fun x ↦ x * ((d - x) ^ 2 + 1)) x = 1 + (d - 2 * x) ^ 2 - x ^ 2 := by
  have hder : HasDerivAt (fun x ↦ x * ((d - x) ^ 2 + 1)) _ x :=
    (hasDerivAt_id' _).fun_mul ((((hasDerivAt_id' _).const_sub d).fun_pow 2).add_const 1)
  rw [hder.deriv]
  ring

/-- Under the mean-field equations for u and v, the rate of change 2u·du/dt + 2v·dv/dt of the photon number N = u² + v² equals −κN − 2Fv. -/
theorem photon_number_rate_of_change (ks Fs Ds Us u v del0 ud vd : ℝ) (hks : 0 < ks) (hFs : 0 < Fs)
    (edel0 : del0 = Ds - Us * (u ^ 2 + v ^ 2)) (eud : ud = (-ks) * u / 2 - del0 * v)
    (evd : vd = del0 * u - ks * v / 2 - Fs) :
    2 * u * ud + 2 * v * vd = (-ks) * (u ^ 2 + v ^ 2) - 2 * Fs * v := by
  subst evd eud edel0
  ring

/-- For a ring with k2 > 0 and intensity I = hs·w0·cs·Ns/(k0·Vs), the derivative of the resonance frequency w0·k0/(k0 + k2·I) with respect to the photon number Ns, at Ns = 0, is −hs·w0²·cs·k2/(k0²·Vs). -/
theorem ring_resonance_shift_per_photon (w0 cs hs k0 k2 Vs : ℝ) (hw0 : 0 < w0) (hcs : 0 < cs) (hhs : 0 < hs) (hk0 : 0 < k0)
    (hk2 : 0 < k2) (hVs : 0 < Vs) (hne : k0 + k2 * hs * w0 * cs * 0 / (k0 * Vs) ≠ 0) :
    deriv (fun Ns ↦ w0 * k0 / (k0 + k2 * hs * w0 * cs * Ns / (k0 * Vs))) 0 = (-hs) * w0 ^ 2 * cs * k2 / (k0 ^ 2 * Vs) := by
  have hder : HasDerivAt (fun Ns ↦ w0 * k0 / (k0 + k2 * hs * w0 * cs * Ns / (k0 * Vs))) _ 0 :=
    (hasDerivAt_const _ (w0 * k0)).fun_div ((((hasDerivAt_id' _).const_mul (k2 * hs * w0 * cs)).div_const (k0 * Vs)).const_add k0) (by positivity)
  rw [hder.deriv]
  field_simp
  ring

end SteadyStatesOfTheDrivenKerr
